import Mathlib

/-!
# Coarsening of particles with a screened diffusion field

Spherical particles in a solid matrix exchange solute by diffusion, and large ones grow at the expense of small ones. Neighbouring particles screen the diffusion field around each particle over a length 1/κ. The growth law taken as a premise is dR/dt = (A/R)(1/R* − 1/R)(1 + κR), where R is the particle radius, R* the critical radius at which a particle neither grows nor shrinks, and A a constant rate coefficient.

Two equally numerous particle sizes serve as the size distribution, with radii 1 + w and 1 − w in units of the mean radius, so w is the relative standard deviation. In the same units, q is the critical radius, and k is κ times the mean radius. For the growth rate of a single particle, u is R/R* and y is κR*. The function (u − 1)(1 + yu)/u² is dR/dt in units of A/R*².
-/

open Real

namespace CoarseningOfParticlesWithAScreened

/-- For two equally numerous particle sizes with radii 1 + w and 1 − w in units of the mean radius, the mean cubed radius is 1 + 3w². -/
theorem mean_cubed_radius_of_two_sizes (w : ℝ) (hw : 0 < w) :
    ((1 + w) ^ 3 + (1 - w) ^ 3) / 2 = 1 + 3 * w ^ 2 := by
  ring

/-- If the critical radius is (1 + k(1 + w²))/(1 + k) in units of the mean radius, the volume changes of the two particle sizes add up to zero under the screened growth law. -/
theorem volume_changes_cancel_at_critical_radius (k w q : ℝ) (hk : 0 < k) (hw : 0 < w) (eq : q = (1 + k * (1 + w ^ 2)) / (1 + k)) :
    ((1 + w) / q - 1) * (1 + k * (1 + w)) + ((1 - w) / q - 1) * (1 + k * (1 - w)) = 0 := by
  subst eq
  field_simp
  ring

/-- The derivative of the scaled growth rate with respect to the relative radius u is zero at u = 2/(1 − y). -/
theorem growth_rate_stationary_at_two_div_one_sub_y (y : ℝ) (hy : 0 < y) (hne : (2 / (1 - y)) ^ 2 ≠ 0) (hne1 : 1 - y ≠ 0) :
    deriv (fun u ↦ (u - 1) * (1 + y * u) / u ^ 2) (2 / (1 - y)) = 0 := by
  have hder : HasDerivAt (fun u ↦ (u - 1) * (1 + y * u) / u ^ 2) _ (2 / (1 - y)) :=
    (((hasDerivAt_id' _).sub_const 1).fun_mul (((hasDerivAt_id' _).const_mul y).const_add 1)).fun_div ((hasDerivAt_id' _).fun_pow 2) (by positivity)
  rw [hder.deriv]
  grind

/-- At the relative radius u = 2/(1 − y), the growth rate in units of A/R*² equals (1 + y)²/4. -/
theorem growth_rate_at_stationary_radius (y : ℝ) (hy : 0 < y) (hne : (2 / (1 - y)) ^ 2 ≠ 0) (hne1 : 1 - y ≠ 0) :
    (2 / (1 - y) - 1) * (1 + y * (2 / (1 - y))) / (2 / (1 - y)) ^ 2 = (1 + y) ^ 2 / 4 := by
  field_simp
  ring

end CoarseningOfParticlesWithAScreened
